import Mathlib

/-!
# Thermal lag of one and two dies under a linear temperature ramp

A bonding tool heats a stack of identical dies from above. Each die has a uniform temperature and constant heat capacity C. The tool contact and each joint have the same constant thermal resistance R and store no heat. There is no latent heat and no loss through the sides or base. From a common starting temperature, the tool warms at a constant rate r > 0.

The variable x is the reduced time t/(RC). A die's reduced lag is the tool temperature minus the die temperature, divided by rRC. For two dies, U1 and U2 are the reduced lags of the top and bottom die at x. The dimensionless decay rates are lm = (3 − √5)/2 and lp = (3 + √5)/2. Bm = 3/2 + 7/(2√5) and Bp = 3/2 − 7/(2√5) multiply the exponentials exp(−lm·x) and exp(−lp·x) subtracted from 3 in U2.
-/

open Real

namespace ThermalLagOfOneAndTwo

/-- For x > 0, the reduced lag u = 1 − exp(−x) satisfies the energy balance of a single die, du/dx = 1 − u. -/
theorem single_die_lag_satisfies_energy_balance (x : ℝ) (hx : 0 < x) :
    deriv (fun x ↦ 1 - exp (-x)) x = 1 - (1 - exp (-x)) := by
  have hder : HasDerivAt (fun x ↦ 1 - exp (-x)) _ x :=
    (hasDerivAt_id' _).fun_neg.exp.const_sub 1
  rw [hder.deriv]
  ring

/-- For x > 0, the reduced lags U1 = 2 − (1 + 2/√5) exp(−lm·x) − (1 − 2/√5) exp(−lp·x) and U2 = 3 − Bm exp(−lm·x) − Bp exp(−lp·x) satisfy the energy balance of the top die in a two-die stack, dU1/dx = 1 − 2 U1 + U2. -/
theorem two_die_lags_satisfy_top_die_energy_balance (x lm lp U1 Bm Bp U2 : ℝ) (hx : 0 < x) (elm : lm = (3 - √5) / 2)
    (elp : lp = (3 + √5) / 2)
    (eU1 : U1 = 2 - (1 + 2 / √5) * exp ((-lm) * x) - (1 - 2 / √5) * exp ((-lp) * x))
    (eBm : Bm = 3 / 2 + 7 / (2 * √5)) (eBp : Bp = 3 / 2 - 7 / (2 * √5))
    (eU2 : U2 = 3 - Bm * exp ((-lm) * x) - Bp * exp ((-lp) * x)) :
    deriv (fun x ↦ 2 - (1 + 2 / √5) * exp ((-((3 - √5) / 2)) * x) - (1 - 2 / √5) * exp ((-((3 + √5) / 2)) * x)) x = 1 - 2 * U1 + U2 := by
  subst eU2 eBp eBm eU1 elp elm
  have hder : HasDerivAt (fun x ↦ 2 - (1 + 2 / √5) * exp ((-((3 - √5) / 2)) * x) - (1 - 2 / √5) * exp ((-((3 + √5) / 2)) * x)) _ x :=
    ((((hasDerivAt_id' _).const_mul (-((3 - √5) / 2))).exp.const_mul (1 + 2 / √5)).const_sub 2).fun_sub (((hasDerivAt_id' _).const_mul (-((3 + √5) / 2))).exp.const_mul (1 - 2 / √5))
  rw [hder.deriv]
  grind

/-- For x > 0, the same reduced lags U1 and U2 satisfy the energy balance of the bottom die with its insulated base, dU2/dx = 1 + U1 − U2. -/
theorem two_die_lags_satisfy_bottom_die_energy_balance (x lm lp U1 Bm Bp U2 : ℝ) (hx : 0 < x) (elm : lm = (3 - √5) / 2)
    (elp : lp = (3 + √5) / 2)
    (eU1 : U1 = 2 - (1 + 2 / √5) * exp ((-lm) * x) - (1 - 2 / √5) * exp ((-lp) * x))
    (eBm : Bm = 3 / 2 + 7 / (2 * √5)) (eBp : Bp = 3 / 2 - 7 / (2 * √5))
    (eU2 : U2 = 3 - Bm * exp ((-lm) * x) - Bp * exp ((-lp) * x)) :
    deriv (fun x ↦ 3 - (3 / 2 + 7 / (2 * √5)) * exp ((-((3 - √5) / 2)) * x) - (3 / 2 - 7 / (2 * √5)) * exp ((-((3 + √5) / 2)) * x)) x = 1 + U1 - U2 := by
  subst eU2 eBp eBm eU1 elp elm
  have hder : HasDerivAt (fun x ↦ 3 - (3 / 2 + 7 / (2 * √5)) * exp ((-((3 - √5) / 2)) * x) - (3 / 2 - 7 / (2 * √5)) * exp ((-((3 + √5) / 2)) * x)) _ x :=
    ((((hasDerivAt_id' _).const_mul (-((3 - √5) / 2))).exp.const_mul (3 / 2 + 7 / (2 * √5))).const_sub 3).fun_sub (((hasDerivAt_id' _).const_mul (-((3 + √5) / 2))).exp.const_mul (3 / 2 - 7 / (2 * √5)))
  rw [hder.deriv]
  grind

end ThermalLagOfOneAndTwo
